import Mathlib

/-!
# Square-root advance of the coating front in a narrow channel during atomic layer deposition

Precursor diffuses into a wide, flat channel of height Hs, whose floor and ceiling each bind Ns molecules per unit area irreversibly. The entrance is held at number density ns; vs is the mean molecular speed and Js = ns·vs/4 the flux striking surfaces there. Transport is quasi-steady and follows Fick's law with Knudsen diffusivity Ds, modelled as 2·Hs·vs/3. Currents are per unit width, z is the distance from the entrance and ts the elapsed time. A sharp front at depth X, where the gas density vanishes, separates saturated from bare walls. Langmuir kinetics replaces this last premise: ss is the bare-wall sticking probability, θ the saturated fraction, n the local density and u = (ss·vs/(4·Ns))·∫n dt the dose. Then ℓ²·d²u/dz² = 1 − exp(−u), with ℓ the coverage's decay length ahead of the front.
-/

open Real

namespace SquareRootAdvanceOfTheCoating

/-- For the linear density profile ns·(1 − z/X), the diffusive current per unit width, −Ds·Hs times the derivative of the density with respect to z, equals Ds·Hs·ns/X. -/
theorem current_of_linear_density_profile (z X Hs Ds ns : ℝ) (hz : 0 < z) (hX : 0 < X) (hHs : 0 < Hs) (hDs : 0 < Ds) (hns : 0 < ns) :
    (-Ds) * Hs * deriv (fun z ↦ ns * (1 - z / X)) z = Ds * Hs * ns / X := by
  have hder : HasDerivAt (fun z ↦ ns * (1 - z / X)) _ z :=
    (((hasDerivAt_id' _).div_const X).const_sub 1).const_mul ns
  rw [hder.deriv]
  ring

/-- The Knudsen diffusivity 2·Hs·vs/3 times the entrance density 4·Js/vs equals 8·Hs·Js/3. -/
theorem diffusivity_times_entrance_density (Hs vs Js : ℝ) (hHs : 0 < Hs) (hvs : 0 < vs) (hJs : 0 < Js) :
    2 * Hs * vs / 3 * (4 * Js / vs) = 8 * Hs * Js / 3 := by
  field_simp
  ring

/-- The depth X = Hs·√(16·Js·ts/(3·Ns)) satisfies Ns·dX/dts = Ds·Hs·ns/X, with Ds = 2·Hs·vs/3 and ns = 4·Js/vs. This is the wrong balance for the channel, counting consumption on only one of its two walls. -/
theorem wrong_depth_solves_one_wall_balance (Hs vs Js Ns ts : ℝ) (hHs : 0 < Hs) (hvs : 0 < vs) (hJs : 0 < Js) (hNs : 0 < Ns)
    (hts : 0 < ts) :
    Ns * deriv (fun ts ↦ Hs * √(16 * Js * ts / (3 * Ns))) ts = 2 * Hs * vs / 3 * Hs * (4 * Js / vs) / (Hs * √(16 * Js * ts / (3 * Ns))) := by
  have hder : HasDerivAt (fun ts ↦ Hs * √(16 * Js * ts / (3 * Ns))) _ ts :=
    ((((hasDerivAt_id' _).const_mul (16 * Js)).div_const (3 * Ns)).sqrt (by positivity)).const_mul Hs
  rw [hder.deriv]
  field_simp
  ring

/-- The depth X = Hs·√(8·Js·ts/(3·Ns)) satisfies 2·Ns·dX/dts = Ds·Hs·ns/X, with Ds = 2·Hs·vs/3 and ns = 4·Js/vs. The consumption by floor and ceiling together equals the diffusive current. -/
theorem coated_depth_solves_two_wall_balance (Hs vs Js Ns ts : ℝ) (hHs : 0 < Hs) (hvs : 0 < vs) (hJs : 0 < Js) (hNs : 0 < Ns)
    (hts : 0 < ts) :
    2 * Ns * deriv (fun ts ↦ Hs * √(8 * Js * ts / (3 * Ns))) ts = 2 * Hs * vs / 3 * Hs * (4 * Js / vs) / (Hs * √(8 * Js * ts / (3 * Ns))) := by
  have hder : HasDerivAt (fun ts ↦ Hs * √(8 * Js * ts / (3 * Ns))) _ ts :=
    ((((hasDerivAt_id' _).const_mul (8 * Js)).div_const (3 * Ns)).sqrt (by positivity)).const_mul Hs
  rw [hder.deriv]
  field_simp
  ring

/-- The coverage at the entrance, θ = 1 − exp(−ss·Js·ts/Ns), satisfies the Langmuir rate equation Ns·dθ/dts = ss·(1 − θ)·Js. -/
theorem entrance_coverage_solves_langmuir_kinetics (Js Ns ts ss : ℝ) (hJs : 0 < Js) (hNs : 0 < Ns) (hts : 0 < ts) (hss : 0 < ss) :
    Ns * deriv (fun ts ↦ 1 - exp ((-ss) * Js * ts / Ns)) ts = ss * exp ((-ss) * Js * ts / Ns) * Js := by
  have hder : HasDerivAt (fun ts ↦ 1 - exp ((-ss) * Js * ts / Ns)) _ ts :=
    (((hasDerivAt_id' _).const_mul ((-ss) * Js)).div_const Ns).exp.const_sub 1
  rw [hder.deriv]
  field_simp

/-- The coefficient ℓ² of the dose equation, formed as Ds·Hs times the factor 4·Ns/(ss·vs) between time-integrated density and dose, divided by the two-wall capacity 2·Ns, equals 2·Ds·Hs/(ss·vs). -/
theorem squared_decay_length_from_dose_coefficient (Hs vs Ns Ds ss : ℝ) (hHs : 0 < Hs) (hvs : 0 < vs) (hNs : 0 < Ns) (hDs : 0 < Ds)
    (hss : 0 < ss) :
    Ds * Hs * (4 * Ns / (ss * vs)) / (2 * Ns) = 2 * Ds * Hs / (ss * vs) := by
  field_simp
  ring

/-- With the Knudsen diffusivity Ds = 2·Hs·vs/3, the squared decay length ℓ² = 2·Ds·Hs/(ss·vs) equals 4·Hs²/(3·ss). -/
theorem squared_decay_length_for_knudsen_diffusivity (Hs vs ss : ℝ) (hHs : 0 < Hs) (hvs : 0 < vs) (hss : 0 < ss) :
    2 * (2 * Hs * vs / 3) * Hs / (ss * vs) = 4 * Hs ^ 2 / (3 * ss) := by
  field_simp
  ring

end SquareRootAdvanceOfTheCoating
